import Mathlib

/-!
# Dipole factor and characteristic fields of a scaled one-electron system

A nonrelativistic, spinless particle of charge −e is bound to a point charge Z1·e in a medium of constant relative permittivity ep1 (1 for a free ion).

In the dipole theorem, m1 is the electron mass and M1 the nuclear mass. About the centre of mass the dipole moment is −κe·r, with r pointing from nucleus to electron and κ = (M1 + Z1·m1)/(M1 + m1).

In the field theorems, m1 is instead the reduced mass, or a bound carrier's isotropic effective mass. There hb is ħ, k1 is e²/(4πε₀), aS = hb²·ep1/(m1·Z1·k1) is the scaled Bohr radius, and Es = hb²/(m1·aS²) is the scaled hartree, twice the ground-state binding energy. The characteristic electric field F* and magnetic field B* are defined by e·F*·aS = Es and hb·e·B*/m1 = Es, so Es/aS is e·F* and hb/aS² is e·B*. All parameters are positive.
-/

open Real

namespace DipoleFactorAndCharacteristicFieldsOf

/-- The dipole factor κ = (M1 + Z1·m1)/(M1 + m1) equals 1 plus (Z1 − 1) times the electron's share m1/(M1 + m1) of the total mass. -/
theorem dipole_factor_eq_one_add_mass_correction (m1 M1 Z1 : ℝ) (hm1 : 0 < m1) (hM1 : 0 < M1) (hZ1 : 0 < Z1) :
    (M1 + Z1 * m1) / (M1 + m1) = 1 + (Z1 - 1) * m1 / (M1 + m1) := by
  field_simp
  ring

/-- The scaled hartree divided by the scaled Bohr radius, which is e times the characteristic electric field, equals Z1³·m1²·k1³/(hb⁴·ep1³), with m1 the reduced or effective mass. -/
theorem characteristic_electric_field_scaling (m1 Z1 k1 ep1 hb aS Es : ℝ) (hm1 : 0 < m1) (hZ1 : 0 < Z1) (hk1 : 0 < k1) (hep1 : 0 < ep1)
    (hhb : 0 < hb) (eaS : aS = hb ^ 2 * ep1 / (m1 * Z1 * k1))
    (eEs : Es = hb ^ 2 / (m1 * aS ^ 2)) :
    Es / aS = Z1 ^ 3 * m1 ^ 2 * k1 ^ 3 / (hb ^ 4 * ep1 ^ 3) := by
  subst eEs eaS
  field_simp

/-- The quantity hb/aS², which is e times the characteristic magnetic field, equals Z1²·m1²·k1²/(hb³·ep1²), with m1 the reduced or effective mass. -/
theorem characteristic_magnetic_field_scaling (m1 Z1 k1 ep1 hb aS : ℝ) (hm1 : 0 < m1) (hZ1 : 0 < Z1) (hk1 : 0 < k1) (hep1 : 0 < ep1)
    (hhb : 0 < hb) (eaS : aS = hb ^ 2 * ep1 / (m1 * Z1 * k1)) :
    hb / aS ^ 2 = Z1 ^ 2 * m1 ^ 2 * k1 ^ 2 / (hb ^ 3 * ep1 ^ 2) := by
  subst eaS
  field_simp

end DipoleFactorAndCharacteristicFieldsOf
